import Mathlib

/-!
# Charging a ferroelectric capacitor through a resistor: circuit equation and switching laws

A leakage-free ferroelectric capacitor holds charge cc·vv+A·pp (linear capacitance cc, voltage vv, electrode area A, switchable polarization pp with saturation value ps). It is charged through resistance rr by a source stepping to voltage vs at time xx=0. Switching starts above the threshold voltage v0.

Two models give the switching rate dpp/dxx. The rate frel describes relaxation with rate coefficient kk. The rate fcyl describes reversed cylindrical domains on a square lattice of spacing ls, whose radius r grows as dr/dxx=kk·(vv−v0) until they touch; here kk is wall speed per volt.

For the cylinders, put U=vs−v0, τ=rr·cc and r₀=kk·U·τ. The scaled voltage is ws=(vv−v0)/U, the scaled radius is ys=r/r₀, and the coupling is gs=2π·A·ps·(r₀/ls)²/(cc·U). With respect to scaled time xx/τ, ys has derivative ws, and ws has derivative udot, which the circuit equation gives as 1−ws−2·gs·ys·ws.
-/

open Real

namespace ChargingAFerroelectricCapacitorThroughA

/-- For the charging curve vs·(1 − exp(−xx/(rr·cc))) at times xx > 0, cc times the rate of change of the voltage equals the current through the resistor. This is the circuit equation with no switching current. -/
theorem rc_charging_curve_solves_circuit_without_switching (xx vs rr cc : ℝ) (hxx : 0 < xx) (hvs : 0 < vs) (hrr : 0 < rr) (hcc : 0 < cc) :
    cc * deriv (fun xx ↦ vs * (1 - exp ((-xx) / (rr * cc)))) xx = (vs - vs * (1 - exp ((-xx) / (rr * cc)))) / rr := by
  have hder : HasDerivAt (fun xx ↦ vs * (1 - exp ((-xx) / (rr * cc)))) _ xx :=
    (((hasDerivAt_id' _).fun_neg.div_const (rr * cc)).exp.const_sub 1).const_mul vs
  rw [hder.deriv]
  field_simp
  ring

/-- For growing cylindrical domains, the chain-rule expression for the derivative of udot = 1 − ws − 2·gs·ys·ws, with ws changing at rate udot and ys at rate ws, equals −(1 + 2·gs·ys)·udot − 2·gs·ws². -/
theorem scaled_voltage_second_derivative_by_chain_rule (gs ys ws udot : ℝ) (hgs : 0 < gs) (hys : 0 < ys) (hws : 0 < ws)
    (eudot : udot = 1 - ws - 2 * gs * ys * ws) :
    deriv (fun ws ↦ 1 - ws - 2 * gs * ys * ws) ws * udot + deriv (fun ys ↦ 1 - ws - 2 * gs * ys * ws) ys * ws = (-(1 + 2 * gs * ys)) * udot - 2 * gs * ws ^ 2 := by
  subst eudot
  have hder1 : HasDerivAt (fun ws ↦ 1 - ws - 2 * gs * ys * ws) _ ws :=
    ((hasDerivAt_id' _).const_sub 1).fun_sub ((hasDerivAt_id' _).const_mul (2 * gs * ys))
  have hder2 : HasDerivAt (fun ys ↦ 1 - ws - 2 * gs * ys * ws) _ ys :=
    (((hasDerivAt_id' _).const_mul (2 * gs)).mul_const ws).const_sub (1 - ws)
  rw [hder1.deriv, hder2.deriv]
  ring

/-- For the relaxation law frel = kk·(vv − v0)·(ps − pp), at positive polarization, the switching rate times its derivative with respect to pp at fixed voltage equals −kk²·(vv − v0)²·(ps − pp). -/
theorem relaxation_rate_times_polarization_derivative (vv v0 pp ps kk frel : ℝ) (hvv : 0 < vv) (hv0 : 0 < v0) (hpp : 0 < pp) (hps : 0 < ps)
    (hkk : 0 < kk) (efrel : frel = kk * (vv - v0) * (ps - pp)) :
    frel * deriv (fun pp ↦ kk * (vv - v0) * (ps - pp)) pp = (-kk ^ 2) * (vv - v0) ^ 2 * (ps - pp) := by
  subst efrel
  have hder : HasDerivAt (fun pp ↦ kk * (vv - v0) * (ps - pp)) _ pp :=
    ((hasDerivAt_id' _).const_sub ps).const_mul (kk * (vv - v0))
  rw [hder.deriv]
  ring

/-- For the growing-cylinder law fcyl = (kk/ls)·(vv − v0)·√(8π·ps·(pp + ps)), at positive polarization, the switching rate times its derivative with respect to pp at fixed voltage equals 4π·ps·kk²·(vv − v0)²/ls². -/
theorem cylinder_rate_times_polarization_derivative (vv v0 pp ps kk ls fcyl : ℝ) (hvv : 0 < vv) (hv0 : 0 < v0) (hpp : 0 < pp) (hps : 0 < ps)
    (hkk : 0 < kk) (hls : 0 < ls)
    (efcyl : fcyl = kk / ls * (vv - v0) * √(8 * π * ps * (pp + ps))) :
    fcyl * deriv (fun pp ↦ kk / ls * (vv - v0) * √(8 * π * ps * (pp + ps))) pp = 4 * π * ps * kk ^ 2 * (vv - v0) ^ 2 / ls ^ 2 := by
  subst efcyl
  have hder : HasDerivAt (fun pp ↦ kk / ls * (vv - v0) * √(8 * π * ps * (pp + ps))) _ pp :=
    ((((hasDerivAt_id' _).add_const ps).const_mul (8 * π * ps)).sqrt (by positivity)).const_mul (kk / ls * (vv - v0))
  rw [hder.deriv]
  field_simp
  ring

end ChargingAFerroelectricCapacitorThroughA
